import Mathlib

/-!
# Titanium on GaN: free energy of reaction and least-squares estimates

Ti reacts with 1 mol of GaN at fixed temperature and pressure. The possible products are Ga, N₂, TiN and Ti₂Ga. The molar formation free energies from the elements are pg for GaN, pt for TiN and pu for Ti₂Ga; the elements have zero. ext is the amount of GaN reacted in mol, w the fraction of the released Ga that ends up in Ti₂Ga, and q the fraction of the released N that ends up in TiN.

The readings a1, a2 and a3 are for the formation free energies of GaN, TiN and Ti₂Ga, and a4 is for the free energy of GaN + 3Ti → TiN + Ti₂Ga. In the equally weighted least-squares fit to these four readings, es is the fourth reading minus its fitted value, and es = (a4 − a2 − a3 + a1)/4 is a premise.
-/

open Real

namespace TitaniumOnGanFreeEnergyOf

/-- The total free energy change equals the amount of GaN reacted times a weighted sum of the reaction free energies for the four product pairs. The weights are w·q for Ti₂Ga + TiN, w·(1 − q) for Ti₂Ga + N₂, (1 − w)·q for Ga + TiN and (1 − w)·(1 − q) for Ga + N₂. -/
theorem free_energy_change_eq_weighted_sum_over_product_pairs (pg pt pu w q ext : ℝ) :
    (1 - ext) * pg + ext * w * pu + ext * q * pt - pg = ext * (w * q * (pu + pt - pg) + w * (1 - q) * (pu - pg) + (1 - w) * q * (pt - pg) + (1 - w) * (1 - q) * (-pg)) := by
  ring

/-- The estimate a4 − es of the free energy of GaN + 3Ti → TiN + Ti₂Ga equals (3·a4 + a2 + a3 − a1)/4. -/
theorem reaction_free_energy_estimate_eq_combination_of_readings (a1 a2 a3 a4 es : ℝ) (ees : es = (a4 - a2 - a3 + a1) / 4) :
    a4 - es = (3 * a4 + a2 + a3 - a1) / 4 := by
  subst ees
  ring

end TitaniumOnGanFreeEnergyOf
